import Mathlib

/-!
# Second-Order Langmuir Uptake of Halogen Molecules

Halogen molecules X₂ dissociate on an initially empty surface under constant flux. Each molecule needs two empty sites and leaves two bound atoms, at most one per site. The atoms stay bound on the surface, and all their arrangements are equally likely.

In the theorem on a finite patch, M is the number of sites and th the fraction of them that is occupied. The other two theorems use the large-patch limit. There, t is the time since the dose began, and a = 2·S₀·F/N is the rate constant, with S₀ the sticking probability on the empty surface, F the flux of molecules and N the number of sites per unit area. In the theorem on half the exposure, th is instead the fraction of sites still empty after the full dose, for which a·t = 1/th − 1.
-/

open Real

namespace SecondOrderLangmuirUptakeOfHalogen

/-- The square of the empty fraction minus the probability (1 − th)(1 − th − 1/M)/(1 − 1/M) that two given sites are both empty equals th(1 − th)/(M − 1). -/
theorem empty_pair_probability_finite_patch_difference (th M : ℝ) (hth : 0 < th) (hM : 0 < M) (hne : 1 - 1 / M ≠ 0) (hne1 : M - 1 ≠ 0) :
    (1 - th) ^ 2 - (1 - th) * (1 - th - 1 / M) / (1 - 1 / M) = th * (1 - th) / (M - 1) := by
  field_simp
  ring

/-- The coverage a·t/(1 + a·t) has a time derivative equal to a times the square of the empty fraction. -/
theorem coverage_satisfies_second_order_rate_equation (a t : ℝ) (ha : 0 < a) (ht : 0 < t) :
    deriv (fun t ↦ a * t / (1 + a * t)) t = a * (1 - a * t / (1 + a * t)) ^ 2 := by
  have hder : HasDerivAt (fun t ↦ a * t / (1 + a * t)) _ t :=
    ((hasDerivAt_id' _).const_mul a).fun_div (((hasDerivAt_id' _).const_mul a).const_add 1) (by positivity)
  rw [hder.deriv]
  field_simp
  ring

/-- The empty fraction after half the exposure, 1/(1 + (1/th − 1)/2), equals 2·th/(1 + th), where th is the empty fraction after the full exposure. -/
theorem empty_fraction_at_half_exposure (th : ℝ) (hth : 0 < th) (hne : 1 + (1 / th - 1) / 2 ≠ 0) :
    1 / (1 + (1 / th - 1) / 2) = 2 * th / (1 + th) := by
  grind

end SecondOrderLangmuirUptakeOfHalogen
